import Mathlib

/-!
# Direct tunnelling through a trapezoidal oxide barrier: sensitivities of the WKB exponent

An electron tunnels elastically at the emitter Fermi level, with zero transverse momentum, through a planar oxide between identical metal electrodes. The field is uniform, the oxide band is parabolic, and the image potential is omitted. In units with elementary charge q = 1 and ħ = 1, Vs is the voltage across the oxide, ps the barrier height at the emitter, ds the oxide thickness and ms the electron mass in the oxide. For Vs < ps the barrier is trapezoidal, and the WKB transmission is exp(−Ssym), with the exponent taken as given:

Ssym = 4√(2·ms)·ps^(3/2)·ds/(3·Vs) · [1 − (1 − Vs/ps)^(3/2)].

With u = Vs/ps and s = √(1 − u), this is the rectangular-barrier exponent times the shape factor g = 2(1 − s³)/(3(1 − s²)). The sensitivity to barrier tilt, η = −d ln g/d ln u, equals 1 − s/g.
-/

open Real

namespace DirectTunnellingThroughATrapezoidalOxide

/-- For s > 0 and s ≠ 1, the expression 1 − s/g for the tilt sensitivity, with g = 2(1 − s³)/(3(1 − s²)), equals (2 − s − s²)/(2(1 + s + s²)). -/
theorem tilt_sensitivity_closed_form (s : ℝ) (hs : 0 < s) (hne : 2 * (1 - s ^ 3) / (3 * (1 - s ^ 2)) ≠ 0)
    (hne1 : 3 * (1 - s ^ 2) ≠ 0) :
    1 - s / (2 * (1 - s ^ 3) / (3 * (1 - s ^ 2))) = (2 - s - s ^ 2) / (2 * (1 + s + s ^ 2)) := by
  grind

/-- At fixed voltage, barrier height and mass, the logarithmic sensitivity of the WKB exponent to the oxide thickness, (ds/Ssym)·∂Ssym/∂ds, equals 1, for positive parameters and a nonzero exponent. -/
theorem exponent_sensitivity_to_thickness_at_fixed_voltage_eq_one (Vs ps ds ms Ssym : ℝ) (hVs : 0 < Vs) (hps : 0 < ps) (hds : 0 < ds) (hms : 0 < ms)
    (hne : Ssym ≠ 0)
    (eSsym : Ssym = 4 * √(2 * ms) * (√ps) ^ 3 * ds / (3 * Vs) * (1 - (√(1 - Vs / ps)) ^ 3)) :
    ds * deriv (fun ds ↦ 4 * √(2 * ms) * (√ps) ^ 3 * ds / (3 * Vs) * (1 - (√(1 - Vs / ps)) ^ 3)) ds / Ssym = 1 := by
  subst eSsym
  have hder : HasDerivAt (fun ds ↦ 4 * √(2 * ms) * (√ps) ^ 3 * ds / (3 * Vs) * (1 - (√(1 - Vs / ps)) ^ 3)) _ ds :=
    (((hasDerivAt_id' _).const_mul (4 * √(2 * ms) * (√ps) ^ 3)).div_const (3 * Vs)).mul_const (1 - (√(1 - Vs / ps)) ^ 3)
  rw [hder.deriv]
  grind

/-- At fixed voltage, barrier height and thickness, the logarithmic sensitivity of the WKB exponent to the electron mass in the oxide, (ms/Ssym)·∂Ssym/∂ms, equals 1/2, for positive parameters and a nonzero exponent. -/
theorem exponent_sensitivity_to_mass_eq_half (Vs ps ds ms Ssym : ℝ) (hVs : 0 < Vs) (hps : 0 < ps) (hds : 0 < ds) (hms : 0 < ms)
    (hne : Ssym ≠ 0)
    (eSsym : Ssym = 4 * √(2 * ms) * (√ps) ^ 3 * ds / (3 * Vs) * (1 - (√(1 - Vs / ps)) ^ 3)) :
    ms * deriv (fun ms ↦ 4 * √(2 * ms) * (√ps) ^ 3 * ds / (3 * Vs) * (1 - (√(1 - Vs / ps)) ^ 3)) ms / Ssym = 1 / 2 := by
  subst eSsym
  have hder : HasDerivAt (fun ms ↦ 4 * √(2 * ms) * (√ps) ^ 3 * ds / (3 * Vs) * (1 - (√(1 - Vs / ps)) ^ 3)) _ ms :=
    (((((((hasDerivAt_id' _).const_mul 2).sqrt (by positivity)).const_mul 4).mul_const ((√ps) ^ 3)).mul_const ds).div_const (3 * Vs)).mul_const (1 - (√(1 - Vs / ps)) ^ 3)
  rw [hder.deriv]
  grind

end DirectTunnellingThroughATrapezoidalOxide
